import Mathlib

/-!
# Energy barriers of a magnetic island with uniaxial and fourfold anisotropy

A uniformly magnetised island has its magnetisation in the plane, at an angle θ to the easy axis. At zero field its energy density is K_u sin²θ + (K_b/4) sin²2θ, with a uniaxial constant K_u and a fourfold constant K_b, where K_b > K_u > 0. In the theorems, U is K_u and D is the difference K_b − K_u, so that U + D is K_b. The symbol y is cos θ, the component of the magnetisation direction along the easy axis, taken positive here. The hard axis has y = 0 and energy density U; the easy axis has energy density 0. Measured from its value on the hard axis, the energy density is D y² − (U + D) y⁴.
-/

open Real

namespace EnergyBarriersOfAMagneticIsland

/-- The energy density measured from the hard axis equals the barrier height D²/(4(U + D)) minus U + D times the square of y² − D/(2(U + D)). -/
theorem energy_above_hard_axis_eq_barrier_sub_square (y U D : ℝ) (hy : 0 < y) (hU : 0 < U) (hD : 0 < D) :
    D * y ^ 2 - (U + D) * y ^ 4 = D ^ 2 / (4 * (U + D)) - (U + D) * (y ^ 2 - D / (2 * (U + D))) ^ 2 := by
  field_simp
  ring

/-- The barrier per volume seen from the hard axis, D²/(4(U + D)), plus the uniaxial constant U equals the barrier per volume seen from the easy axis, (2U + D)²/(4(U + D)). -/
theorem hard_axis_barrier_add_uniaxial_eq_easy_axis_barrier (U D : ℝ) (hU : 0 < U) (hD : 0 < D) :
    D ^ 2 / (4 * (U + D)) + U = (2 * U + D) ^ 2 / (4 * (U + D)) := by
  field_simp
  ring

end EnergyBarriersOfAMagneticIsland
